import Mathlib

/-!
# Current-dependent gain of the parasitic npn in a grounded-gate NMOS in snapback

A grounded-gate NMOS in snapback carries its drain current through a parasitic npn transistor. The state is steady, isothermal and uniform, and no holes leave through the body contact. The drain current is then I_D = I_C + I_B, where I_C is the electron current before avalanche multiplication and I_B is the hole current consumed by the source junction. The gain β = I_C/I_B is taken to fall with current as β = β₀/(1 + I_C/I_K), with low-current gain β₀ and knee current I_K. These premises give j = (β₀/β − 1)(1 + 1/β) for the normalized drain current j = I_D/I_K. The theorems are algebraic identities about this relation. In them, bs is β₀, b is β, xs is x = I_C/I_K, and js is j = I_D/I_K; all are positive real numbers.
-/

open Real

namespace CurrentDependentGainOfTheParasitic

/-- With the gain β = β₀/(1 + x), the expression (β₀/β − 1)(1 + 1/β) for the normalized drain current equals x + x(1 + x)/β₀. The two terms are the electron current I_C and the hole current I_B, each in units of the knee current. -/
theorem normalized_drain_current_in_terms_of_electron_current (bs xs : ℝ) (hbs : 0 < bs) (hxs : 0 < xs) :
    (bs / (bs / (1 + xs)) - 1) * (1 + 1 / (bs / (1 + xs))) = xs + xs * (1 + xs) / bs := by
  field_simp
  ring

/-- The difference between the normalized drain current j and (β₀/β − 1)(1 + 1/β), multiplied by β², equals the quadratic (1 + j)β² − (β₀ − 1)β − β₀ in the gain β. -/
theorem drain_current_relation_times_gain_squared_eq_quadratic (b bs js : ℝ) (hb : 0 < b) (hbs : 0 < bs) (hjs : 0 < js) :
    b ^ 2 * (js - (bs / b - 1) * (1 + 1 / b)) = (1 + js) * b ^ 2 - (bs - 1) * b - bs := by
  field_simp
  ring

end CurrentDependentGainOfTheParasitic
